import Mathlib

/-!
# Phonons and dislocations: a wavevector factor and the fcc atomic density

Phonons in an elastically isotropic solid scatter from a straight dislocation, and the wavevector component along the line is conserved. The phonon frequency is the sound velocity times the wavenumber, vv · √(pp² + kz²). Here vv is the sound velocity, kz is the wavevector component along the dislocation line, and pp is the magnitude of the component perpendicular to it. The factor pp divided by the derivative of the frequency with respect to pp arises in the integral over final states at fixed frequency.

The Debye wavevector, which fixes the sound velocity from the Debye temperature, requires the atomic density of the crystal. The lattice is face-centred cubic with nearest-neighbour distance bb, which is assumed to equal the length of the Burgers vector. Its cubic cell has edge √2 · bb and contains four atoms.
-/

open Real

namespace PhononsAndDislocationsAWavevectorFactor

/-- For a phonon frequency proportional to the wavenumber, the perpendicular wavevector component divided by the derivative of the frequency with respect to that component equals the wavenumber divided by the sound velocity. -/
theorem perp_wavevector_div_deriv_frequency_eq_wavenumber_div_velocity (kz pp vv : ℝ) (hkz : 0 < kz) (hpp : 0 < pp) (hvv : 0 < vv)
    (hne : deriv (fun pp ↦ vv * √(pp ^ 2 + kz ^ 2)) pp ≠ 0) :
    pp / deriv (fun pp ↦ vv * √(pp ^ 2 + kz ^ 2)) pp = √(pp ^ 2 + kz ^ 2) / vv := by
  have hder : HasDerivAt (fun pp ↦ vv * √(pp ^ 2 + kz ^ 2)) _ pp :=
    ((((hasDerivAt_id' _).fun_pow 2).add_const (kz ^ 2)).sqrt (by positivity)).const_mul vv
  rw [hder.deriv]
  field_simp
  ring

/-- Four atoms per cubic cell of edge √2 times the nearest-neighbour distance give an atomic density of √2 divided by the cube of that distance. -/
theorem fcc_atomic_density_from_neighbour_distance (bb : ℝ) (hbb : 0 < bb) :
    4 / (√2 * bb) ^ 3 = √2 / bb ^ 3 := by
  grind

end PhononsAndDislocationsAWavevectorFactor
